import Mathlib

/-!
# Boron build-up in a water reclaim loop

A process is fed with a constant flow of make-up water mixed with reclaimed water. Use adds boron to the water, and part of the used water is treated and returned. No boron is gained or lost elsewhere in the loop. Concentrations are masses of boron per mass of water.

r is the fraction of the feed that is reclaimed water, q the fraction by which treatment lowers the boron concentration, a the concentration in the make-up water, ad the concentration added during use, and cs the steady concentration in the feed.

For the change in time, the feed comes from a completely mixed tank with a constant mass of water, and the rest of the loop holds no water. c0 is the feed concentration at time zero, ct that at time t, and th the residence time in the tank, its water mass divided by the mass flow of the feed.
-/

open Real

namespace BoronBuildUpInAWater

/-- The steady boron concentration in the feed minus that in the make-up water equals r((1 − q)·ad − q·a) / (1 − r(1 − q)). -/
theorem steady_feed_minus_make_up_concentration (r q a ad cs : ℝ) (hr : 0 < r) (hq : 0 < q) (ha : 0 < a) (had : 0 < ad)
    (hne : 1 - r * (1 - q) ≠ 0)
    (ecs : cs = ((1 - r) * a + r * (1 - q) * ad) / (1 - r * (1 - q))) :
    cs - a = r * ((1 - q) * ad - q * a) / (1 - r * (1 - q)) := by
  subst ecs
  field_simp
  ring

/-- The feed concentration cs + (c0 − cs)·exp(−(1 − r(1 − q))·t/th) satisfies the boron balance of the mixed tank: its time derivative is the concentration of the water flowing into the tank minus that in the tank, divided by the residence time. -/
theorem exponential_time_course_satisfies_tank_balance (r q a ad c0 t th cs ct : ℝ) (hr : 0 < r) (hq : 0 < q) (ha : 0 < a) (had : 0 < ad)
    (hc0 : 0 < c0) (ht : 0 < t) (hth : 0 < th) (hne : 1 - r * (1 - q) ≠ 0)
    (ecs : cs = ((1 - r) * a + r * (1 - q) * ad) / (1 - r * (1 - q)))
    (ect : ct = cs + (c0 - cs) * exp ((-(1 - r * (1 - q))) * t / th)) :
    deriv (fun t ↦ ((1 - r) * a + r * (1 - q) * ad) / (1 - r * (1 - q)) + (c0 - ((1 - r) * a + r * (1 - q) * ad) / (1 - r * (1 - q))) * exp ((-(1 - r * (1 - q))) * t / th)) t = ((1 - r) * a + r * (1 - q) * (ct + ad) - ct) / th := by
  subst ect ecs
  have hder : HasDerivAt (fun t ↦ ((1 - r) * a + r * (1 - q) * ad) / (1 - r * (1 - q)) + (c0 - ((1 - r) * a + r * (1 - q) * ad) / (1 - r * (1 - q))) * exp ((-(1 - r * (1 - q))) * t / th)) _ t :=
    ((((hasDerivAt_id' _).const_mul (-(1 - r * (1 - q)))).div_const th).exp.const_mul (c0 - ((1 - r) * a + r * (1 - q) * ad) / (1 - r * (1 - q)))).const_add (((1 - r) * a + r * (1 - q) * ad) / (1 - r * (1 - q)))
  rw [hder.deriv]
  field_simp
  ring

end BoronBuildUpInAWater
